import Mathlib

/-!
# Curvature and direction along a full Euler right-angle bend

The centre line of a full Euler waveguide bend turns left through π/2 along two clothoids of equal length h. Its curvature κ = dθ/ds rises linearly from 0 to 1/Rm and falls linearly back to 0. Here s is the arc length from the entrance, θ is the angle in radians from the entrance direction, and Rm > 0 is the smallest radius of curvature, reached at the joint.

The right-angle turn requires h = π·Rm/2, so the whole length is L = π·Rm. On the first half, κ = s/(Rm·h) and θ = s²/(π·Rm²), and u = s/h is the scaled arc length. On the second half, θ = π/2 − (L − s)²/(π·Rm²). The theorems take these expressions as given and differentiate or evaluate them.
-/

open Real

namespace CurvatureAndDirectionAlongAFull

/-- The first-half curvature s/(Rm·h), with h = π·Rm/2, has the constant derivative 2/(π·Rm²) with respect to the arc length s. -/
theorem first_half_curvature_slope (s Rm : ℝ) (hs : 0 < s) (hRm : 0 < Rm) :
    deriv (fun s ↦ s / (Rm * (π * Rm / 2))) s = 2 / (π * Rm ^ 2) := by
  have hder : HasDerivAt (fun s ↦ s / (Rm * (π * Rm / 2))) _ s :=
    (hasDerivAt_id' _).div_const (Rm * (π * Rm / 2))
  rw [hder.deriv]
  ring

/-- At s = u·π·Rm/2, the first-half angle s²/(π·Rm²) equals (π/4)·u², independent of Rm. -/
theorem first_half_angle_in_scaled_arc_length (u Rm : ℝ) (hu : 0 < u) (hRm : 0 < Rm) :
    (u * π * Rm / 2) ^ 2 / (π * Rm ^ 2) = π / 4 * u ^ 2 := by
  field_simp
  ring

/-- At three quarters of the bend's length, s = 3π·Rm/4, the second-half expression for the angle θ equals 7π/16. -/
theorem angle_at_three_quarters_of_length (Rm : ℝ) (hRm : 0 < Rm) :
    π / 2 - (π * Rm - 3 * π * Rm / 4) ^ 2 / (π * Rm ^ 2) = 7 * π / 16 := by
  field_simp
  ring

end CurvatureAndDirectionAlongAFull
